import Mathlib

/-!
# Exchange-only pair correlation function and structure factor of the uniform electron gas

The uniform electron gas is taken in a single determinant of plane waves, with equal spin populations, in the limit of infinite size at fixed density. Each spin fills a ball of radius kF in wave-vector space. For electron separation r and wave number k, x = kF·r and y = k/kF, both positive.

J0 = (sin x)/x and J1 = (sin x)/x² − (cos x)/x are the spherical Bessel functions j₀(x) and j₁(x). The following expressions are premises. fx = 3j₁(x)/x is the average of exp(iq·r) over occupied wave vectors q. gx = 1 − (9/2)(j₁(x)/x)² is the pair correlation function g. Sy = 3y/4 − y³/16 is the structure factor S for y < 2. py = −y + 3y²/4 − y⁴/16 is the polynomial multiplying sin(xy) in the transform from S − 1 to g − 1. Derivatives are with respect to x.
-/

open Real

namespace ExchangeOnlyPairCorrelationFunctionAnd

/-- With f = 3j₁(x)/x, the expression 1 − f²/2 equals the pair correlation function 1 − (9/2)(j₁(x)/x)². -/
theorem pair_correlation_from_plane_wave_average (x J1 fx gx : ℝ) (hx : 0 < x) (eJ1 : J1 = sin x / x ^ 2 - cos x / x)
    (efx : fx = 3 * J1 / x) (egx : gx = 1 - 9 / 2 * (J1 / x) ^ 2) :
    1 - fx ^ 2 / 2 = gx := by
  subst egx efx eJ1
  ring

/-- For x > 0, the derivative of j₀(x) is −j₁(x). -/
theorem deriv_spherical_bessel_j0 (x J1 : ℝ) (hx : 0 < x) (eJ1 : J1 = sin x / x ^ 2 - cos x / x) :
    deriv (fun x ↦ sin x / x) x = -J1 := by
  subst eJ1
  have hder : HasDerivAt (fun x ↦ sin x / x) _ x :=
    (hasDerivAt_id' _).sin.fun_div (hasDerivAt_id' _) (by positivity)
  rw [hder.deriv]
  field_simp
  ring

/-- For x > 0, the derivative of j₁(x) is j₀(x) − 2j₁(x)/x. -/
theorem deriv_spherical_bessel_j1 (x J0 J1 : ℝ) (hx : 0 < x) (eJ0 : J0 = sin x / x) (eJ1 : J1 = sin x / x ^ 2 - cos x / x) :
    deriv (fun x ↦ sin x / x ^ 2 - cos x / x) x = J0 - 2 * J1 / x := by
  subst eJ1 eJ0
  have hder : HasDerivAt (fun x ↦ sin x / x ^ 2 - cos x / x) _ x :=
    ((hasDerivAt_id' _).sin.fun_div ((hasDerivAt_id' _).fun_pow 2) (by positivity)).fun_sub ((hasDerivAt_id' _).cos.fun_div (hasDerivAt_id' _) (by positivity))
  rw [hder.deriv]
  field_simp
  ring

/-- For x > 0, the derivative of j₀(x)² + j₁(x)² is −4j₁(x)²/x. -/
theorem deriv_j0_sq_add_j1_sq (x J1 : ℝ) (hx : 0 < x) (eJ1 : J1 = sin x / x ^ 2 - cos x / x) :
    deriv (fun x ↦ (sin x / x) ^ 2 + (sin x / x ^ 2 - cos x / x) ^ 2) x = (-4) * J1 ^ 2 / x := by
  subst eJ1
  have hder : HasDerivAt (fun x ↦ (sin x / x) ^ 2 + (sin x / x ^ 2 - cos x / x) ^ 2) _ x :=
    (((hasDerivAt_id' _).sin.fun_div (hasDerivAt_id' _) (by positivity)).fun_pow 2).fun_add ((((hasDerivAt_id' _).sin.fun_div ((hasDerivAt_id' _).fun_pow 2) (by positivity)).fun_sub ((hasDerivAt_id' _).cos.fun_div (hasDerivAt_id' _) (by positivity))).fun_pow 2)
  rw [hder.deriv]
  grind

/-- For x > 0, the derivative of x(j₀(x)² + j₁(x)²) is j₀(x)² − 3j₁(x)². -/
theorem deriv_x_mul_j0_sq_add_j1_sq (x J0 J1 : ℝ) (hx : 0 < x) (eJ0 : J0 = sin x / x) (eJ1 : J1 = sin x / x ^ 2 - cos x / x) :
    deriv (fun x ↦ x * ((sin x / x) ^ 2 + (sin x / x ^ 2 - cos x / x) ^ 2)) x = J0 ^ 2 - 3 * J1 ^ 2 := by
  subst eJ1 eJ0
  have hder : HasDerivAt (fun x ↦ x * ((sin x / x) ^ 2 + (sin x / x ^ 2 - cos x / x) ^ 2)) _ x :=
    (hasDerivAt_id' _).fun_mul ((((hasDerivAt_id' _).sin.fun_div (hasDerivAt_id' _) (by positivity)).fun_pow 2).fun_add ((((hasDerivAt_id' _).sin.fun_div ((hasDerivAt_id' _).fun_pow 2) (by positivity)).fun_sub ((hasDerivAt_id' _).cos.fun_div (hasDerivAt_id' _) (by positivity))).fun_pow 2))
  rw [hder.deriv]
  grind

/-- For the cubic S = 3y/4 − y³/16, which is the structure factor below k = 2kF, 1 − S factorises as (2 − y)²(4 + y)/16. -/
theorem one_sub_structure_factor_cubic_factorises (y Sy : ℝ) (hy : 0 < y) (eSy : Sy = 3 * y / 4 - y ^ 3 / 16) :
    1 - Sy = (2 - y) ^ 2 * (4 + y) / 16 := by
  subst eSy
  ring

/-- For the cubic S = 3y/4 − y³/16, the product y(S − 1) equals the quartic −y + 3y²/4 − y⁴/16. -/
theorem y_mul_structure_factor_cubic_sub_one_eq_quartic (y Sy py : ℝ) (hy : 0 < y) (eSy : Sy = 3 * y / 4 - y ^ 3 / 16)
    (epy : py = (-y) + 3 * y ^ 2 / 4 - y ^ 4 / 16) :
    y * (Sy - 1) = py := by
  subst epy eSy
  ring

end ExchangeOnlyPairCorrelationFunctionAnd
